import Mathlib

/-!
# Energy barrier of a dislocation half-loop at the surface of a compressed film

A semicircular dislocation half-loop of radius R grows from the surface of a biaxially compressed, isotropic, linearly elastic film. Without surface-step energy or further image terms, its energy is line energy minus the work of the stress:

E(R) = Ks·R·ln(As·R/bs) − (π/2)·τ·bs·R².

Here bs is the Burgers vector's length, As the core parameter (the core cutoff is bs/As), τ the resolved shear stress, and Ks = μ·bs²·(2−ν)/(8(1−ν)) the line-energy coefficient, with shear modulus μ and Poisson ratio ν. The barrier is the maximum of E(R).

In the first theorem the logarithm is frozen at a constant Lam, and ts is τ. In the second, r is the loop radius and tsad is the value of τ for which dE/dR = 0 at r; this condition, Ks·(ln(As·r/bs) + 1) = π·tsad·bs·r, is assumed. Ks, bs, ts, Lam, As and r are positive.
-/

open Real

namespace EnergyBarrierOfADislocationHalf

/-- With the logarithm frozen at Lam, the half-loop energy at the radius Ks·Lam/(π·ts·bs) equals Ks²·Lam²/(2π·ts·bs). -/
theorem frozen_log_energy_at_critical_radius (Ks bs ts Lam : ℝ) (hKs : 0 < Ks) (hbs : 0 < bs) (hts : 0 < ts) (hLam : 0 < Lam) :
    Ks * Lam * (Ks * Lam / (π * ts * bs)) - π / 2 * ts * bs * (Ks * Lam / (π * ts * bs)) ^ 2 = Ks ^ 2 * Lam ^ 2 / (2 * π * ts * bs) := by
  field_simp
  ring

/-- If the resolved shear stress is tsad = Ks·(L + 1)/(π·bs·r), where L = ln(As·r/bs), the half-loop energy at radius r equals (Ks·r/2)·(L − 1). -/
theorem half_loop_energy_at_stationary_radius (Ks bs As r tsad : ℝ) (hKs : 0 < Ks) (hbs : 0 < bs) (hAs : 0 < As) (hr : 0 < r)
    (etsad : tsad = Ks * (log (As * r / bs) + 1) / (π * bs * r)) :
    Ks * r * log (As * r / bs) - π / 2 * tsad * bs * r ^ 2 = Ks * r / 2 * (log (As * r / bs) - 1) := by
  subst etsad
  field_simp
  ring

end EnergyBarrierOfADislocationHalf
